import Mathlib

/-!
# Integrated dispersion and the dispersive wave of a soliton microcomb

A ring resonator is pumped in one mode and carries a bright soliton. Its resonance frequencies are ω₀ + D₁u + Dint, where u is the mode number counted from the pumped mode, positive towards higher frequency and treated as a real number. The integrated dispersion Dint is assumed to have only a second-order and a third-order term, Dint = D₂u²/2 + D₃u³/6, with D₂ > 0 and D₃ < 0. In the theorems, p2 is D₂ and p3 is −D₃, so both are positive. All frequencies and dispersion coefficients are angular frequencies. For negligible pump detuning and soliton recoil, the dispersive wave lies at the nonzero root of Dint, u = 3·p2/p3.
-/

open Real

namespace IntegratedDispersionAndTheDispersiveWave

/-- At the mode number 3·p2/p3 of the dispersive wave, the derivative of the integrated dispersion with respect to mode number is −3·p2²/(2·p3). -/
theorem integrated_dispersion_slope_at_dispersive_wave (p2 p3 : ℝ) (hp2 : 0 < p2) (hp3 : 0 < p3) :
    deriv (fun u ↦ p2 * u ^ 2 / 2 - p3 * u ^ 3 / 6) (3 * p2 / p3) = (-3) * p2 ^ 2 / (2 * p3) := by
  have hder : HasDerivAt (fun u ↦ p2 * u ^ 2 / 2 - p3 * u ^ 3 / 6) _ (3 * p2 / p3) :=
    ((((hasDerivAt_id' _).fun_pow 2).const_mul p2).div_const 2).fun_sub ((((hasDerivAt_id' _).fun_pow 3).const_mul p3).div_const 6)
  rw [hder.deriv]
  grind

/-- For positive mode numbers u, the integrated dispersion equals its second-order term p2·u²/2 times one minus the ratio of u to the dispersive-wave position 3·p2/p3. -/
theorem integrated_dispersion_eq_quadratic_term_mul_factor (p2 p3 u Dint : ℝ) (hp2 : 0 < p2) (hp3 : 0 < p3) (hu : 0 < u)
    (eDint : Dint = p2 * u ^ 2 / 2 - p3 * u ^ 3 / 6) :
    Dint = p2 * u ^ 2 / 2 * (1 - u * p3 / (3 * p2)) := by
  subst eDint
  field_simp
  ring

end IntegratedDispersionAndTheDispersiveWave
